import Mathlib

/-!
# Whispering-gallery resonances of a disk: the polarisation factor and field continuity at the rim

A lossless, nonmagnetic dielectric disk of radius R in air is modelled in two dimensions. Its effective refractive index is nn, k is the vacuum wavenumber, and s = √(nn² − 1). For first radial order, large azimuthal number and no radiation loss, resonances obey nn·kR − j = −P/s, where j is the Bessel function's first positive zero and P a polarisation factor. The axial field's logarithmic radial derivatives at the rim, divided by k, are taken as nn/(−P/s) inside and −s outside. Their quotient, outside over inside, is Hφ(out)/Hφ(in) for the Ez family (axial electric field). Multiplied by nn², it is Eφ(out)/Eφ(in) for the Hz family (axial magnetic field). Continuity of these azimuthal fields requires ratio 1. The correct factors are P = nn for Ez and P = 1/nn for Hz; the wrong assignment interchanges them. Assume nn > 0 and nonzero denominators.
-/

open Real

namespace WhisperingGalleryResonancesOfADisk

/-- For the Hz family with the wrong factor P = nn, the ratio Eφ(out)/Eφ(in) at the rim equals nn². -/
theorem hz_wrong_factor_e_phi_ratio_eq_index_sq (nn : ℝ) (hnn : 0 < nn) (hne : nn / ((-nn) / √(nn ^ 2 - 1)) ≠ 0)
    (hne1 : (-nn) / √(nn ^ 2 - 1) ≠ 0) (hne2 : √(nn ^ 2 - 1) ≠ 0) :
    nn ^ 2 * (-√(nn ^ 2 - 1)) / (nn / ((-nn) / √(nn ^ 2 - 1))) = nn ^ 2 := by
  field_simp

/-- For the Ez family with the wrong factor P = 1/nn, the ratio Hφ(out)/Hφ(in) at the rim equals 1/nn². -/
theorem ez_wrong_factor_h_phi_ratio_eq_inv_index_sq (nn : ℝ) (hnn : 0 < nn) (hne : nn / ((-(1 / nn)) / √(nn ^ 2 - 1)) ≠ 0)
    (hne1 : (-(1 / nn)) / √(nn ^ 2 - 1) ≠ 0) (hne2 : √(nn ^ 2 - 1) ≠ 0) :
    (-√(nn ^ 2 - 1)) / (nn / ((-(1 / nn)) / √(nn ^ 2 - 1))) = 1 / nn ^ 2 := by
  field_simp

/-- For the Hz family with the correct factor P = 1/nn, the ratio Eφ(out)/Eφ(in) at the rim equals 1. -/
theorem hz_correct_factor_e_phi_ratio_eq_one (nn : ℝ) (hnn : 0 < nn) (hne : nn / ((-(1 / nn)) / √(nn ^ 2 - 1)) ≠ 0)
    (hne1 : (-(1 / nn)) / √(nn ^ 2 - 1) ≠ 0) (hne2 : √(nn ^ 2 - 1) ≠ 0) :
    nn ^ 2 * (-√(nn ^ 2 - 1)) / (nn / ((-(1 / nn)) / √(nn ^ 2 - 1))) = 1 := by
  field_simp

/-- For the Ez family with the correct factor P = nn, the ratio Hφ(out)/Hφ(in) at the rim equals 1. -/
theorem ez_correct_factor_h_phi_ratio_eq_one (nn : ℝ) (hnn : 0 < nn) (hne : nn / ((-nn) / √(nn ^ 2 - 1)) ≠ 0)
    (hne1 : (-nn) / √(nn ^ 2 - 1) ≠ 0) (hne2 : √(nn ^ 2 - 1) ≠ 0) :
    (-√(nn ^ 2 - 1)) / (nn / ((-nn) / √(nn ^ 2 - 1))) = 1 := by
  field_simp

/-- The size of the shift in nn·kR on interchanging P = nn and P = 1/nn, namely (nn − 1/nn)/√(nn² − 1), equals √(nn² − 1)/nn. -/
theorem resonance_shift_from_interchanged_factors (nn : ℝ) (hnn : 0 < nn) (hne : √(nn ^ 2 - 1) ≠ 0) :
    (nn - 1 / nn) / √(nn ^ 2 - 1) = √(nn ^ 2 - 1) / nn := by
  grind

end WhisperingGalleryResonancesOfADisk
